import Mathlib

/-!
# Weak-inversion conductances of an n-channel transistor

An n-channel transistor, such as the source follower in an image-sensor pixel, runs in weak inversion and saturation. Its drain current cur is taken to follow an exponential law in the gate, body, source and drain voltages vG, vB, vS and vD. In this law, Is is the current prefactor, ns the slope factor, and Us the thermal voltage k_B·T/q, with k_B the Boltzmann constant, T the temperature and q the elementary charge. Vs, not to be confused with the source voltage vS, is the voltage by which vD − vS is divided in the exponent. Is, ns, Us and Vs do not depend on the terminal voltages. All these quantities, including the four terminal voltages, are assumed positive. Each small-signal conductance is the derivative of the current with respect to one terminal voltage, with the other three held fixed.
-/

open Real

namespace WeakInversionConductancesOfAnN

/-- The gate transconductance, the derivative of the drain current with respect to the gate voltage, equals the current divided by the product of slope factor and thermal voltage. -/
theorem gate_transconductance_in_weak_inversion (vG vB vS vD Is ns Us Vs cur : ℝ) (hvG : 0 < vG) (hvB : 0 < vB) (hvS : 0 < vS)
    (hvD : 0 < vD) (hIs : 0 < Is) (hns : 0 < ns) (hUs : 0 < Us) (hVs : 0 < Vs)
    (ecur : cur = Is * exp (((vG - vB) / ns - (vS - vB)) / Us + (vD - vS) / Vs)) :
    deriv (fun vG ↦ Is * exp (((vG - vB) / ns - (vS - vB)) / Us + (vD - vS) / Vs)) vG = cur / (ns * Us) := by
  subst ecur
  have hder : HasDerivAt (fun vG ↦ Is * exp (((vG - vB) / ns - (vS - vB)) / Us + (vD - vS) / Vs)) _ vG :=
    ((((((hasDerivAt_id' _).sub_const vB).div_const ns).sub_const (vS - vB)).div_const Us).add_const ((vD - vS) / Vs)).exp.const_mul Is
  rw [hder.deriv]
  ring

/-- The body transconductance, the derivative of the drain current with respect to the body voltage, is (ns − 1) · cur / (ns · Us). -/
theorem body_transconductance_in_weak_inversion (vG vB vS vD Is ns Us Vs cur : ℝ) (hvG : 0 < vG) (hvB : 0 < vB) (hvS : 0 < vS)
    (hvD : 0 < vD) (hIs : 0 < Is) (hns : 0 < ns) (hUs : 0 < Us) (hVs : 0 < Vs)
    (ecur : cur = Is * exp (((vG - vB) / ns - (vS - vB)) / Us + (vD - vS) / Vs)) :
    deriv (fun vB ↦ Is * exp (((vG - vB) / ns - (vS - vB)) / Us + (vD - vS) / Vs)) vB = (ns - 1) * cur / (ns * Us) := by
  subst ecur
  have hder : HasDerivAt (fun vB ↦ Is * exp (((vG - vB) / ns - (vS - vB)) / Us + (vD - vS) / Vs)) _ vB :=
    ((((((hasDerivAt_id' _).const_sub vG).div_const ns).fun_sub ((hasDerivAt_id' _).const_sub vS)).div_const Us).add_const ((vD - vS) / Vs)).exp.const_mul Is
  rw [hder.deriv]
  field_simp
  ring

/-- The output conductance, the derivative of the drain current with respect to the drain voltage, equals the current divided by the voltage Vs. -/
theorem output_conductance_in_weak_inversion (vG vB vS vD Is ns Us Vs cur : ℝ) (hvG : 0 < vG) (hvB : 0 < vB) (hvS : 0 < vS)
    (hvD : 0 < vD) (hIs : 0 < Is) (hns : 0 < ns) (hUs : 0 < Us) (hVs : 0 < Vs)
    (ecur : cur = Is * exp (((vG - vB) / ns - (vS - vB)) / Us + (vD - vS) / Vs)) :
    deriv (fun vD ↦ Is * exp (((vG - vB) / ns - (vS - vB)) / Us + (vD - vS) / Vs)) vD = cur / Vs := by
  subst ecur
  have hder : HasDerivAt (fun vD ↦ Is * exp (((vG - vB) / ns - (vS - vB)) / Us + (vD - vS) / Vs)) _ vD :=
    ((((hasDerivAt_id' _).sub_const vS).div_const Vs).const_add (((vG - vB) / ns - (vS - vB)) / Us)).exp.const_mul Is
  rw [hder.deriv]
  ring

end WeakInversionConductancesOfAnN
